import Mathlib

/-!
# Etching silicon dioxide with one sealed fill of hydrogen fluoride

A sealed chamber of volume VV, filled with ideal HF gas at pressure pp, etches oxide (molar volume Vo, area AA, thickness hh) by SiO₂ + 4 HF → SiF₄ + 2 H₂O, without condensation. RT is the gas constant times the fixed temperature; x is the fraction of HF consumed. Complete conversion of monomeric HF removes the depth d₀ = pp·VV·Vo/(4·RT·AA) = LL·ee/4, where LL = VV/AA is the gas column's height and ee = pp·Vo/RT the gas-to-solid ratio of molar densities.

When HF diffuses (diffusivity DD) to the oxide, the concentration modes are cos(z·(1 − x/LL)); here x is height above the oxide and z the dimensionless eigenvalue. Under diffusion control the slowest mode's decay time is, to leading order, 4·LL²/(π²·DD).

For a fill of monomers and dimers in equilibrium, y = K₂·pp, where dimer pressure is K₂ times monomer pressure squared.
-/

open Real

namespace EtchingSiliconDioxideWithOneSealed

/-- At conversion x, the partial pressures pp·(1 − x) of HF, pp·x/4 of SiF₄ and pp·x/2 of water add up to pp·(1 − x/4). -/
theorem sum_of_partial_pressures (x pp : ℝ) (hx : 0 < x) (hpp : 0 < pp) :
    pp * (1 - x) + pp * x / 4 + pp * x / 2 = pp * (1 - x / 4) := by
  ring

/-- The drop in total pressure from pp to pp·(1 − x/4), multiplied by VV·Vo/(RT·AA), equals the etched depth x·d₀. -/
theorem etch_depth_from_pressure_drop (x pp VV AA Vo RT : ℝ) (hx : 0 < x) (hpp : 0 < pp) (hVV : 0 < VV) (hAA : 0 < AA)
    (hVo : 0 < Vo) (hRT : 0 < RT) :
    VV * Vo / (RT * AA) * (pp - pp * (1 - x / 4)) = x * pp * VV * Vo / (4 * RT * AA) := by
  ring

/-- The water pressure (pp/2)·hh/d₀, which is added when a film thinner than d₀ is etched away, equals 2·RT·AA·hh/(VV·Vo). This expression does not contain the fill pressure. -/
theorem thin_film_water_pressure_independent_of_fill_pressure (pp VV AA Vo RT hh : ℝ) (hpp : 0 < pp) (hVV : 0 < VV) (hAA : 0 < AA) (hVo : 0 < Vo)
    (hRT : 0 < RT) (hhh : 0 < hh) :
    pp / 2 * hh / (pp * VV * Vo / (4 * RT * AA)) = 2 * RT * AA * hh / (VV * Vo) := by
  field_simp
  ring

/-- At the oxide surface, x = 0, the derivative of the mode cos(z·(1 − x/LL)) with respect to the height x is z·sin(z)/LL. -/
theorem diffusion_mode_slope_at_oxide_surface (z LL : ℝ) (hz : 0 < z) (hLL : 0 < LL) :
    deriv (fun x ↦ cos (z * (1 - x / LL))) 0 = z * sin z / LL := by
  have hder : HasDerivAt (fun x ↦ cos (z * (1 - x / LL))) _ 0 :=
    ((((hasDerivAt_id' _).div_const LL).const_sub 1).const_mul z).cos
  rw [hder.deriv]
  ring

/-- The depth limit LL·ee/4 divided by the leading-order decay time under diffusion control, 4·LL²/(π²·DD), equals π²·DD·ee/(16·LL). -/
theorem depth_limit_over_diffusion_controlled_decay_time (DD LL ee : ℝ) (hDD : 0 < DD) (hLL : 0 < LL) (hee : 0 < ee) :
    LL * ee / 4 / (4 * LL ^ 2 / (π ^ 2 * DD)) = π ^ 2 * DD * ee / (16 * LL) := by
  field_simp
  ring

/-- For y > 0, the monomer pressure fraction f = 2/(1 + √(1 + 4y)) satisfies f + y·f² = 1: the monomer and dimer fractions of the fill pressure add up to one. -/
theorem monomer_fraction_satisfies_pressure_balance (y : ℝ) (hy : 0 < y) :
    2 / (1 + √(1 + 4 * y)) + y * (2 / (1 + √(1 + 4 * y))) ^ 2 = 1 := by
  grind

end EtchingSiliconDioxideWithOneSealed
